import Mathlib

/-!
# Resist thickness and carbon etch depth in a trilayer stack

A resist film masks the etch of a silicon layer, which then masks the etch of a carbon layer. Masks lose height from the top, and the silicon layer has the minimum thickness needed. With constant rates, the required resist thickness is mm + X/p. Here mm is the resist height that must remain after the first etch, and X is the carbon thickness times the overetch factors of both steps (each the step's duration over its clearing time). The selectivity product p is the rate ratio silicon layer to resist in the first step times the rate ratio carbon to silicon layer in the second. X/p is the resist height eroded.

For a carbon etch that slows with depth z, the rate is wc/(1 + z/el), with wc the rate at zero depth and el a depth scale. After the etch time t the depth is el·(√(1 + 2·wc·t/el) − 1).
-/

open Real

namespace ResistThicknessAndCarbonEtchDepth

/-- The logarithmic slope of the required resist thickness with respect to the selectivity product is minus the eroded height divided by the sum of eroded height and remaining height. -/
theorem log_slope_of_resist_thickness_in_selectivity_product (X mm p : ℝ) (hX : 0 < X) (hmm : 0 < mm) (hp : 0 < p) :
    p * deriv (fun p ↦ log (mm + X / p)) p = (-(X / p)) / (X / p + mm) := by
  have hder : HasDerivAt (fun p ↦ log (mm + X / p)) _ p :=
    (((hasDerivAt_const _ X).fun_div (hasDerivAt_id' _) (by positivity)).const_add mm).log (by positivity)
  rw [hder.deriv]
  field_simp
  ring

/-- The time derivative of the carbon etch depth is the rate at zero depth divided by √(1 + 2·wc·t/el). -/
theorem deriv_of_carbon_etch_depth_in_time (wc t el : ℝ) (hwc : 0 < wc) (ht : 0 < t) (hel : 0 < el) :
    deriv (fun t ↦ el * (√(1 + 2 * wc * t / el) - 1)) t = wc / √(1 + 2 * wc * t / el) := by
  have hder : HasDerivAt (fun t ↦ el * (√(1 + 2 * wc * t / el) - 1)) _ t :=
    ((((((hasDerivAt_id' _).const_mul (2 * wc)).div_const el).const_add 1).sqrt (by positivity)).sub_const 1).const_mul el
  rw [hder.deriv]
  field_simp

end ResistThicknessAndCarbonEtchDepth
